import Mathlib

/-!
# Apparent reductant order at the mixed potential with diffusion

In electroless nickel-boron deposition at open circuit, the oxidation of dimethylamine borane (the reductant) supplies the electrons that reduce nickel ions on the same surface. Both half reactions are first order and follow Tafel laws without reverse currents, and their current densities are equal, with common value i. Each reactant crosses a stationary diffusion layer.

The apparent reductant order is ∂ln i/∂ln c_R, with c_R the bulk reductant concentration and the bulk nickel-ion concentration held fixed. The symbol t is b_a/(b_a + b_c), where b_a and b_c are the anodic and cathodic Tafel slopes in volts per decade. The symbols xx and yy are i divided by the diffusion-limited current density of the reductant and of the nickel ion, respectively. The variable ep is a dimensionless factor that multiplies both xx and yy.
-/

open Real

namespace ApparentReductantOrderAtTheMixed

/-- Two expressions for the apparent reductant order are equal: the quotient obtained from the logarithmically differentiated rate law, and the single fraction t(1 − yy)/(1 − (1 − t)xx − t·yy). -/
theorem reductant_order_eq_single_fraction (t xx yy : ℝ) (ht : 0 < t) (hxx : 0 < xx) (hyy : 0 < yy)
    (hne : 1 + t * xx / (1 - xx) + (1 - t) * yy / (1 - yy) ≠ 0) (hne1 : 1 - xx ≠ 0)
    (hne2 : 1 - yy ≠ 0) (hne3 : 1 - (1 - t) * xx - t * yy ≠ 0) :
    t / (1 - xx) / (1 + t * xx / (1 - xx) + (1 - t) * yy / (1 - yy)) = t * (1 - yy) / (1 - (1 - t) * xx - t * yy) := by
  field_simp
  ring

/-- When both fractions of the limiting currents are scaled by ep, the derivative of the apparent reductant order with respect to ep at ep = 0 is t(1 − t)(xx − yy). -/
theorem deriv_reductant_order_at_zero_limiting_current_fractions (t xx yy : ℝ) (ht : 0 < t) (hxx : 0 < xx) (hyy : 0 < yy)
    (hne : 1 - (1 - t) * 0 * xx - t * 0 * yy ≠ 0) :
    deriv (fun ep ↦ t * (1 - ep * yy) / (1 - (1 - t) * ep * xx - t * ep * yy)) 0 = t * (1 - t) * (xx - yy) := by
  have hder : HasDerivAt (fun ep ↦ t * (1 - ep * yy) / (1 - (1 - t) * ep * xx - t * ep * yy)) _ 0 :=
    ((((hasDerivAt_id' _).mul_const yy).const_sub 1).const_mul t).fun_div (((((hasDerivAt_id' _).const_mul (1 - t)).mul_const xx).const_sub 1).fun_sub (((hasDerivAt_id' _).const_mul t).mul_const yy)) (by positivity)
  rw [hder.deriv]
  ring

end ApparentReductantOrderAtTheMixed
